import Mathlib

/-!
# Hole and acceptor response in a nondegenerate p-type semiconductor

A p-type semiconductor such as Mg-doped GaN contains holes in the valence band and partly ionised acceptors, in equilibrium at temperature T. The hole gas is taken as nondegenerate, so the hole density is nv · exp(y), where nv is the effective density of states of the valence band and y = (E_v − E_F)/kT, with band edge E_v and Fermi level E_F, is taken at zero electrostatic potential. The acceptor density is nac, gg is the degeneracy factor of the acceptor level, and dd = Δ/kT, where Δ is the height of that level above E_v. The fraction of acceptors that are ionised at zero potential is fy. A potential φ lowers E_v by qφ at constant E_F, with q the elementary charge, and so replaces y by y − u, where u = qφ/kT.
-/

open Real

namespace HoleAndAcceptorResponseInA

/-- The derivative with respect to u, at u = 0, of the hole density minus the ionised acceptor density is −(nv · exp(y) + nac · fy · (1 − fy)). -/
theorem deriv_hole_minus_ionised_acceptor_density_at_zero_potential (y nv nac gg dd fy : ℝ) (hnv : 0 < nv) (hnac : 0 < nac) (hgg : 0 < gg) (hdd : 0 < dd)
    (efy : fy = 1 / (1 + gg * exp (dd + y))) :
    deriv (fun u ↦ nv * exp (y - u) - nac / (1 + gg * exp (dd + y - u))) 0 = -(nv * exp y + nac * fy * (1 - fy)) := by
  subst efy
  have hder : HasDerivAt (fun u ↦ nv * exp (y - u) - nac / (1 + gg * exp (dd + y - u))) _ 0 :=
    (((hasDerivAt_id' _).const_sub y).exp.const_mul nv).fun_sub ((hasDerivAt_const _ nac).fun_div ((((hasDerivAt_id' _).const_sub (dd + y)).exp.const_mul gg).const_add 1) (by positivity))
  rw [hder.deriv]
  field_simp
  ring

/-- The hole density times the ratio of ionised to neutral acceptors, fy/(1 − fy), equals (nv/gg) · exp(−dd). -/
theorem mass_action_law_for_acceptor_ionisation (y nv gg dd fy : ℝ) (hnv : 0 < nv) (hgg : 0 < gg) (hdd : 0 < dd) (hne : 1 - fy ≠ 0)
    (efy : fy = 1 / (1 + gg * exp (dd + y))) :
    nv * exp y * fy / (1 - fy) = nv / gg * exp (-dd) := by
  subst efy
  simp only [Real.exp_add, Real.exp_sub, Real.exp_neg]
  field_simp
  ring

end HoleAndAcceptorResponseInA
